import Mathlib

/-!
# Gaussian energies and swap acceptance in parallel and simulated tempering

Parallel and simulated tempering move classical replicas in canonical equilibrium between neighbouring temperatures Ta < Tb. With kk Boltzmann's constant, d = 1/(kk·Ta) − 1/(kk·Tb) is the positive difference of inverse temperatures. The potential energy En at Ta is assumed Gaussian with mean mu and standard deviation sg. Multiplying its density by exp(d·En) gives, up to normalisation, the density at Tb.

A move is accepted with probability min(1, exp(X)). In both methods (simulated tempering with weights making all temperatures equally probable), X is Gaussian with standard deviation s and mean −s²/2. Its density p(X) is thus proportional to exp(−(X + s²/2)²/(2s²)).

The configurational heat capacity is assumed constant and equal to cc·kk, so cc is dimensionless. The theorems are algebraic steps in deriving the mean acceptance and relating it to the heat capacity.
-/

open Real

namespace GaussianEnergiesAndSwapAcceptanceIn

/-- Adding d·En to the exponent of a Gaussian energy density with mean mu and width sg gives the exponent of a Gaussian with the same width and mean mu + d·sg², plus the energy-independent term d·mu + (d·sg)²/2. -/
theorem reweighted_gaussian_exponent_completed_square (sg d En mu : ℝ) (hsg : 0 < sg) (hd : 0 < d) :
    (-(En - mu) ^ 2) / (2 * sg ^ 2) + d * En = (-(En - mu - d * sg ^ 2) ^ 2) / (2 * sg ^ 2) + d * mu + (d * sg) ^ 2 / 2 := by
  field_simp
  ring

/-- For a Gaussian with mean −s²/2 and variance s², X plus the exponent at X equals the exponent at −X. This is the relation exp(X)·p(X) = p(−X) at the level of exponents. -/
theorem acceptance_weighted_gaussian_exponent_reflects (s X : ℝ) (hs : 0 < s) :
    X - (X + s ^ 2 / 2) ^ 2 / (2 * s ^ 2) = (-((-X) + s ^ 2 / 2) ^ 2) / (2 * s ^ 2) := by
  field_simp
  ring

/-- If the energy variance is taken to be kk²·cc·Ta·Tb, the shift of the mean energy, given by the inverse-temperature difference times this variance, equals the heat capacity cc·kk times Tb − Ta. -/
theorem mean_energy_shift_eq_heat_capacity_mul_temperature_gap (cc Ta Tb kk : ℝ) (hcc : 0 < cc) (hTa : 0 < Ta) (hTb : 0 < Tb) (hkk : 0 < kk) :
    (1 / (kk * Ta) - 1 / (kk * Tb)) * kk ^ 2 * cc * Ta * Tb = cc * kk * (Tb - Ta) := by
  field_simp

end GaussianEnergiesAndSwapAcceptanceIn
